import Mathlib

/-!
# Jump to contact of a spherical tip on a spring: energy slope and barrier

A rigid spherical tip of radius Rr on a spring of stiffness kk faces a flat sample. The gap is x, and q is the gap with the spring undeflected. Non-retarded van der Waals attraction with Hamaker constant Hh, in Derjaguin's approximation (x ≪ Rr), gives the energy U = kk·(q − x)²/2 − Hh·Rr/(6x).

Without thermal motion the tip jumps to contact at the gap d₀ = (Hh·Rr/(3·kk))^(1/3). For q above 3d₀/2 there are two equilibria: a barrier top at x = u₁d₀ and a stable one at x = u₂d₀. Their ratio is r = u₂/u₁. The second theorem is read with two premises: at an equilibrium x = u·d₀ the energy is U/(kk·d₀²) = 1/(8u⁴) − 1/(2u), and equal q for both equilibria requires u₁³ = (1 + r)/(2r²). The barrier is ΔU = U(u₁d₀) − U(u₂d₀).
-/

open Real

namespace JumpToContactOfASpherical

/-- For positive gap and parameters, the derivative of the energy U with respect to the gap x is kk·(Z − q). Here Z = x + Hh·Rr/(6·kk·x²) is the gap plus the van der Waals force divided by the stiffness. -/
theorem energy_derivative_with_respect_to_gap (x q Hh Rr kk : ℝ) (hx : 0 < x) (hq : 0 < q) (hHh : 0 < Hh) (hRr : 0 < Rr) (hkk : 0 < kk) :
    deriv (fun x ↦ kk * (q - x) ^ 2 / 2 - Hh * Rr / (6 * x)) x = kk * (x + Hh * Rr / (6 * kk * x ^ 2) - q) := by
  have hder : HasDerivAt (fun x ↦ kk * (q - x) ^ 2 / 2 - Hh * Rr / (6 * x)) _ x :=
    (((((hasDerivAt_id' _).const_sub q).fun_pow 2).const_mul kk).div_const 2).fun_sub ((hasDerivAt_const _ (Hh * Rr)).fun_div ((hasDerivAt_id' _).const_mul 6) (by positivity))
  rw [hder.deriv]
  field_simp
  ring

/-- For r > 0, with u₁³ standing for (1 + r)/(2r²), the expression (1 − 1/r⁴)/8 − u₁³·(1 − 1/r)/2 equals (u₁³)²·(r − 1)³/(2(r + 1)). Under the premises, the left side of this algebraic identity is the scaled barrier ΔU/(kk·d₀²) multiplied by u₁⁴. -/
theorem scaled_barrier_factorizes_in_gap_ratio (r : ℝ) (hr : 0 < r) :
    (1 - 1 / r ^ 4) / 8 - (1 + r) / (2 * r ^ 2) * (1 - 1 / r) / 2 = ((1 + r) / (2 * r ^ 2)) ^ 2 * (r - 1) ^ 3 / (2 * (r + 1)) := by
  field_simp
  ring

end JumpToContactOfASpherical
